import Mathlib

/-!
# Axial stress in a cylindrical via with a mismatch strain

A cylindrical via of radius aa is bonded into a half-space with a traction-free surface. Both are linearly elastic and isotropic, with the same bulk modulus Ks and shear modulus Gs. The via carries a uniform linear mismatch strain es. Far below the surface the axial strain vanishes, and the radial displacement at distance r from the axis is bs·r inside and bs·aa²/r outside. The deep axial stress is S = −M·es, with M = 18·Ks·Gs/(3·Ks+4·Gs). On the axis at depth zz, Boussinesq's solution gives the axial stress S·(1−D), with fractional deficit D = 1−zz³/(aa²+zz²)^(3/2).

The last theorem concerns a purely thermal mismatch and reuses letters: there es is S, Ks is M, aa+dd is the via's thermal expansion coefficient and tt is the host's. All variables are taken positive.
-/

open Real

namespace AxialStressInACylindricalVia

/-- For the radial displacement bs·r inside the via, Hooke's law with the mismatch term gives the uniform radial stress 2(Ks + Gs/3)·bs − 3·Ks·es. -/
theorem radial_stress_inside_via (r Ks Gs es bs : ℝ) (hr : 0 < r) (hKs : 0 < Ks) (hGs : 0 < Gs) (hes : 0 < es)
    (hbs : 0 < bs) :
    (Ks - 2 * Gs / 3) * (deriv (fun r ↦ bs * r) r + bs) + 2 * Gs * deriv (fun r ↦ bs * r) r - 3 * Ks * es = 2 * (Ks + Gs / 3) * bs - 3 * Ks * es := by
  have hder : HasDerivAt (fun r ↦ bs * r) _ r :=
    (hasDerivAt_id' _).const_mul bs
  rw [hder.deriv]
  ring

/-- For the radial displacement bs·aa²/r in the host, Hooke's law gives the radial stress −2·Gs·bs at the interface r = aa. -/
theorem radial_stress_in_host_at_interface (aa Ks Gs bs : ℝ) (haa : 0 < aa) (hKs : 0 < Ks) (hGs : 0 < Gs) (hbs : 0 < bs) :
    (Ks - 2 * Gs / 3) * (deriv (fun r ↦ bs * aa ^ 2 / r) aa + bs * aa ^ 2 / aa ^ 2) + 2 * Gs * deriv (fun r ↦ bs * aa ^ 2 / r) aa = (-2) * Gs * bs := by
  have hder : HasDerivAt (fun r ↦ bs * aa ^ 2 / r) _ aa :=
    (hasDerivAt_const _ (bs * aa ^ 2)).fun_div (hasDerivAt_id' _) (by positivity)
  rw [hder.deriv]
  field_simp
  ring

/-- The coefficient bs = 9·Ks·es/(2(3·Ks + 4·Gs)) satisfies 2(Ks + Gs/3)·bs + 2·Gs·bs = 3·Ks·es, the condition that the radial stress be continuous at the interface. -/
theorem displacement_coefficient_satisfies_radial_stress_continuity (Ks Gs es : ℝ) (hKs : 0 < Ks) (hGs : 0 < Gs) (hes : 0 < es) :
    2 * (Ks + Gs / 3) * (9 * Ks * es / (2 * (3 * Ks + 4 * Gs))) + 2 * Gs * (9 * Ks * es / (2 * (3 * Ks + 4 * Gs))) = 3 * Ks * es := by
  field_simp
  ring

/-- With bs = 9·Ks·es/(2(3·Ks + 4·Gs)), the deep axial stress in the via, 2(Ks − 2·Gs/3)·bs − 3·Ks·es, equals −18·Ks·Gs·es/(3·Ks + 4·Gs). -/
theorem deep_axial_stress_in_via (Ks Gs es : ℝ) (hKs : 0 < Ks) (hGs : 0 < Gs) (hes : 0 < es) :
    2 * (Ks - 2 * Gs / 3) * (9 * Ks * es / (2 * (3 * Ks + 4 * Gs))) - 3 * Ks * es = (-18) * Ks * Gs * es / (3 * Ks + 4 * Gs) := by
  field_simp
  ring

/-- At fixed depth zz, the change in the fractional deficit per unit relative change in radius, aa·∂D/∂aa, equals 3·aa²·zz³/(aa² + zz²)^(5/2). -/
theorem deficit_response_to_relative_change_in_radius (zz aa : ℝ) (hzz : 0 < zz) (haa : 0 < aa) :
    aa * deriv (fun aa ↦ 1 - zz ^ 3 / (√(aa ^ 2 + zz ^ 2)) ^ 3) aa = 3 * aa ^ 2 * zz ^ 3 / (√(aa ^ 2 + zz ^ 2)) ^ 5 := by
  have hder : HasDerivAt (fun aa ↦ 1 - zz ^ 3 / (√(aa ^ 2 + zz ^ 2)) ^ 3) _ aa :=
    ((hasDerivAt_const _ (zz ^ 3)).fun_div (((((hasDerivAt_id' _).fun_pow 2).add_const (zz ^ 2)).sqrt (by positivity)).fun_pow 3) (by positivity)).const_sub 1
  rw [hder.deriv]
  field_simp
  ring

/-- For the temperature change ΔT = −es/(Ks·(aa + dd − tt)) inferred from the deep stress es and the modulus Ks, the logarithmic derivative with respect to the host's expansion coefficient tt is 1/(aa + dd − tt). The via's coefficient aa + dd is held fixed and assumed to differ from tt. -/
theorem log_derivative_of_temperature_change_in_host_expansion (aa dd tt Ks es : ℝ) (haa : 0 < aa) (hdd : 0 < dd) (htt : 0 < tt) (hKs : 0 < Ks)
    (hes : 0 < es) (hne : (-es) / (Ks * (aa + dd - tt)) ≠ 0) (hne1 : Ks * (aa + dd - tt) ≠ 0)
    (hne2 : aa + dd - tt ≠ 0) :
    deriv (fun tt ↦ (-es) / (Ks * (aa + dd - tt))) tt / ((-es) / (Ks * (aa + dd - tt))) = 1 / (aa + dd - tt) := by
  have hder : HasDerivAt (fun tt ↦ (-es) / (Ks * (aa + dd - tt))) _ tt :=
    (hasDerivAt_const _ (-es)).fun_div (((hasDerivAt_id' _).const_sub (aa + dd)).const_mul Ks) hne1
  rw [hder.deriv]
  field_simp
  ring

end AxialStressInACylindricalVia
